import Mathlib

/-!
# Pumping-limited hydrogen degassing of a metal: initial value and halving time

A metal of volume Vm holds dissolved hydrogen at a uniform concentration c (atoms per volume), initially cz. It stays in equilibrium with ideal H₂ gas at the pressure p = (c/Ky)², where Ky is the Sieverts constant. A pump removes the gas at the volume flow Sy. The symbol th is the product kT of Boltzmann's constant and the gas temperature. Temperature, Ky and Sy are constant, no hydrogen enters, and hydrogen stored in the gas space is neglected.

The atom balance Vm·dc/dt = −2·Sy·p/th gives c(t) = cz/(1 + t/τ), with the time constant τ = th·Vm·Ky²/(2·Sy·cz), named tauy. The time to reach a concentration x is then τ·(cz/x − 1). The theorems take these two formulas as given.
-/

open Real

namespace PumpingLimitedHydrogenDegassingOfA

/-- At t = 0 the concentration formula cz/(1 + t/τ), with τ = th·Vm·Ky²/(2·Sy·cz), gives the initial concentration cz. -/
theorem concentration_at_time_zero_eq_initial (cz Vm Sy Ky th : ℝ) (hcz : 0 < cz) (hVm : 0 < Vm) (hSy : 0 < Sy) (hKy : 0 < Ky)
    (hth : 0 < th) (hne : 1 + 0 / (th * Vm * Ky ^ 2 / (2 * Sy * cz)) ≠ 0) :
    cz / (1 + 0 / (th * Vm * Ky ^ 2 / (2 * Sy * cz))) = cz := by
  ring

/-- The pumping time to reach x/2 minus the pumping time to reach x equals th·Vm·Ky²/(2·Sy·x). This halving time is inversely proportional to x and does not depend on the initial concentration cz. -/
theorem halving_time_inversely_proportional_to_concentration (x cz Vm Sy Ky th tauy : ℝ) (hx : 0 < x) (hcz : 0 < cz) (hVm : 0 < Vm) (hSy : 0 < Sy)
    (hKy : 0 < Ky) (hth : 0 < th) (etauy : tauy = th * Vm * Ky ^ 2 / (2 * Sy * cz)) :
    tauy * (2 * cz / x - 1) - tauy * (cz / x - 1) = th * Vm * Ky ^ 2 / (2 * Sy * x) := by
  subst etauy
  field_simp
  ring

end PumpingLimitedHydrogenDegassingOfA
